import Mathlib

/-!
# Thermal mass-flow controller: sensor signal and conversion factor of a gas mixture

A thermal mass-flow controller sends a fixed fraction ss of a steady ideal-gas flow through a uniformly heated capillary with both ends at instrument temperature. Heat capacities and composition are constant. Ls is the heated half-length, qs the power per length, Ks the wall's thermal conductivity times cross-section, xi the downstream distance from the centre over Ls, u the temperature rise in units of qs·Ls²/Ks, and P the Péclet number ss·(molar flow)·(molar heat capacity)·Ls/Ks. In the signal's series, a represents (2k+1)π.

Species have constant-pressure molar heat capacities c1, c2, c3 (nitrogen: cn; mixture: cmix), molar flows N1, N2, N3 (total: Nt) and conversion factors, true flow over nitrogen-equivalent reading, F1, F2, F3 (mixture: Fm). Tt is temperature. nn is the true molar flow in the linear law, but the reading in precursor delivery, where xs is the precursor's mole fraction and nprec its molar flow.
-/

open Real

namespace ThermalMassFlowControllerSensorSignal

/-- For P > 0 and the scaled temperature profile u(xi) = [xi + (cosh P − exp(P·xi))/sinh P]/P, the difference u(xi) − u(−xi) equals (2/P)·[xi − sinh(P·xi)/sinh P]. -/
theorem temperature_difference_at_mirror_points (P xi u : ℝ) (hP : 0 < P) (eu : u = (xi + (cosh P - exp (P * xi)) / sinh P) / P) :
    u - ((-xi) + (cosh P - exp (P * (-xi))) / sinh P) / P = 2 / P * (xi - sinh (P * xi) / sinh P) := by
  subst eu
  simp only [Real.sinh_eq, Real.cosh_eq, Real.tanh_eq_sinh_div_cosh]
  field_simp
  ring

/-- The linear term of the sensor signal, (qs·Ls²/Ks)·P/12 with P = ss·nn·c1·Ls/Ks, equals the instrument coefficient ss·qs·Ls³/(12·Ks²) times the heat-capacity flow nn·c1. -/
theorem linear_signal_proportional_to_heat_capacity_flow (Ks Ls qs c1 ss nn : ℝ) (hKs : 0 < Ks) (hLs : 0 < Ls) (hqs : 0 < qs) (hc1 : 0 < c1)
    (hss : 0 < ss) (hnn : 0 < nn) :
    qs * Ls ^ 2 / Ks * (ss * nn * c1 * Ls / Ks) / 12 = ss * qs * Ls ^ 3 / (12 * Ks ^ 2) * nn * c1 := by
  ring

/-- For positive a and Péclet number P, the factor 1/(a² + P²) equals 1/a² − P²/a⁴ plus the exact remainder P⁴/[a⁴(a² + P²)]. -/
theorem series_factor_expansion_with_remainder (P a : ℝ) (hP : 0 < P) (ha : 0 < a) :
    1 / (a ^ 2 + P ^ 2) = 1 / a ^ 2 - P ^ 2 / a ^ 4 + P ^ 4 / (a ^ 4 * (a ^ 2 + P ^ 2)) := by
  field_simp
  ring

/-- Let cmix be the temperature derivative of the mole-fraction-weighted molar enthalpy of three species with constant heat capacities, and let each conversion factor be cn divided by the corresponding heat capacity. Then the reading of the mixture, Nt/Fm, is the sum of the single-species readings N1/F1 + N2/F2 + N3/F3. -/
theorem readings_add_in_ternary_mixture (N1 N2 N3 c1 c2 c3 cn Tt F1 F2 F3 cmix Fm Nt : ℝ) (hN1 : 0 < N1) (hN2 : 0 < N2)
    (hN3 : 0 < N3) (hc1 : 0 < c1) (hc2 : 0 < c2) (hc3 : 0 < c3) (hcn : 0 < cn) (hTt : 0 < Tt)
    (hne : cmix ≠ 0) (hne1 : Fm ≠ 0) (eF1 : F1 = cn / c1) (eF2 : F2 = cn / c2)
    (eF3 : F3 = cn / c3)
    (ecmix : cmix = deriv (fun Tt ↦ (N1 * c1 * Tt + N2 * c2 * Tt + N3 * c3 * Tt) / (N1 + N2 + N3)) Tt)
    (eFm : Fm = cn / cmix) (eNt : Nt = N1 + N2 + N3) :
    Nt / Fm = N1 / F1 + N2 / F2 + N3 / F3 := by
  subst eNt eFm ecmix eF3 eF2 eF1
  have hder : HasDerivAt (fun Tt ↦ (N1 * c1 * Tt + N2 * c2 * Tt + N3 * c3 * Tt) / (N1 + N2 + N3)) _ Tt :=
    ((((hasDerivAt_id' _).const_mul (N1 * c1)).fun_add ((hasDerivAt_id' _).const_mul (N2 * c2))).fun_add ((hasDerivAt_id' _).const_mul (N3 * c3))).div_const (N1 + N2 + N3)
  rw [hder.deriv]
  field_simp

/-- At a fixed reading nn, let a precursor of heat capacity c1 in a carrier of heat capacity c2 flow at nprec = xs·nn·cn/[xs·c1 + (1 − xs)·c2]. The logarithmic derivative of this flow with respect to the mole fraction, (xs/nprec)·d(nprec)/d(xs), equals c2 divided by the mixture's heat capacity xs·c1 + (1 − xs)·c2. -/
theorem precursor_flow_logarithmic_sensitivity (c1 c2 cn nn xs nprec : ℝ) (hc1 : 0 < c1) (hc2 : 0 < c2) (hcn : 0 < cn) (hnn : 0 < nn)
    (hxs : 0 < xs) (hne : xs * c1 + (1 - xs) * c2 ≠ 0) (hne1 : nprec ≠ 0)
    (enprec : nprec = xs * nn * cn / (xs * c1 + (1 - xs) * c2)) :
    xs * deriv (fun xs ↦ xs * nn * cn / (xs * c1 + (1 - xs) * c2)) xs / nprec = c2 / (xs * c1 + (1 - xs) * c2) := by
  subst enprec
  have hder : HasDerivAt (fun xs ↦ xs * nn * cn / (xs * c1 + (1 - xs) * c2)) _ xs :=
    (((hasDerivAt_id' _).mul_const nn).mul_const cn).fun_div (((hasDerivAt_id' _).mul_const c1).fun_add (((hasDerivAt_id' _).const_sub 1).mul_const c2)) hne
  rw [hder.deriv]
  field_simp
  ring

end ThermalMassFlowControllerSensorSignal
